import Mathlib

/-!
# Pressure and bulk modulus of a simple metal in the empty-core model

Point ions of valence Z form a bcc lattice in a uniform electron gas at zero temperature, with an empty-core potential taken to first order. In Hartree atomic units the energy per electron is
ε = A1/rr² − M1/rr − c1/(rr + b1) + 3·yy²/(2·rr³).
Here rr is the density parameter r_s (volume per electron 4π·rr³/3), yy the core radius, A1 the kinetic coefficient, and M1 = A_x + αZ^(2/3), with exchange coefficient A_x and Madelung constant α. The assumed correlation energy is −c1/(rr + b1). PS is the pressure and fS the value of
f(rr) = M1·rr² − 2·A1·rr + c1·rr⁴/(rr + b1)².
At zero pressure the bulk modulus B₀ obeys 6πB₀ = f′/(2·rr⁵). In the Ewald sum for α, et is the splitting parameter η and kk the wave number. All variables except fS and PS are assumed positive.
-/

open Real

namespace PressureAndBulkModulusOfA

/-- The derivative of the long-range Ewald term in reciprocal space, 4π·exp(−kk²/(4·et²))/kk², with respect to the splitting parameter et is 2π·exp(−kk²/(4·et²))/et³. -/
theorem ewald_long_range_transform_deriv_splitting_parameter (et kk : ℝ) (het : 0 < et) (hkk : 0 < kk) :
    deriv (fun et ↦ 4 * π * exp ((-kk ^ 2) / (4 * et ^ 2)) / kk ^ 2) et = 2 * π * exp ((-kk ^ 2) / (4 * et ^ 2)) / et ^ 3 := by
  have hder : HasDerivAt (fun et ↦ 4 * π * exp ((-kk ^ 2) / (4 * et ^ 2)) / kk ^ 2) _ et :=
    (((hasDerivAt_const _ (-kk ^ 2)).fun_div (((hasDerivAt_id' _).fun_pow 2).const_mul 4) (by positivity)).exp.const_mul (4 * π)).div_const (kk ^ 2)
  rw [hder.deriv]
  field_simp
  ring

/-- At fixed valence and core radius, the pressure −(dε/drr)/(4π·rr²) equals (9·yy²/2 − f(rr))/(4π·rr⁶). -/
theorem pressure_from_energy_per_electron (rr yy A1 M1 c1 b1 fS PS : ℝ) (hrr : 0 < rr) (hyy : 0 < yy) (hA1 : 0 < A1) (hM1 : 0 < M1)
    (hc1 : 0 < c1) (hb1 : 0 < b1)
    (efS : fS = M1 * rr ^ 2 - 2 * A1 * rr + c1 * rr ^ 4 / (rr + b1) ^ 2)
    (ePS : PS = (9 * yy ^ 2 / 2 - fS) / (4 * π * rr ^ 6)) :
    (-deriv (fun rr ↦ A1 / rr ^ 2 - M1 / rr - c1 / (rr + b1) + 3 * yy ^ 2 / (2 * rr ^ 3)) rr) / (4 * π * rr ^ 2) = PS := by
  subst ePS efS
  have hder : HasDerivAt (fun rr ↦ A1 / rr ^ 2 - M1 / rr - c1 / (rr + b1) + 3 * yy ^ 2 / (2 * rr ^ 3)) _ rr :=
    ((((hasDerivAt_const _ A1).fun_div ((hasDerivAt_id' _).fun_pow 2) (by positivity)).fun_sub ((hasDerivAt_const _ M1).fun_div (hasDerivAt_id' _) (by positivity))).fun_sub ((hasDerivAt_const _ c1).fun_div ((hasDerivAt_id' _).add_const b1) (by positivity))).fun_add ((hasDerivAt_const _ (3 * yy ^ 2)).fun_div (((hasDerivAt_id' _).fun_pow 3).const_mul 2) (by positivity))
  rw [hder.deriv]
  field_simp
  ring

/-- The expression f′(rr)/(2·rr⁵) equals the Madelung and exchange term M1/rr⁴, minus the kinetic term A1/rr⁵, plus the correlation term c1·(rr + 2·b1)/(rr²·(rr + b1)³). -/
theorem bulk_modulus_expression_as_sum_of_terms (rr A1 M1 c1 b1 : ℝ) (hrr : 0 < rr) (hA1 : 0 < A1) (hM1 : 0 < M1) (hc1 : 0 < c1)
    (hb1 : 0 < b1) :
    deriv (fun rr ↦ M1 * rr ^ 2 - 2 * A1 * rr + c1 * rr ^ 4 / (rr + b1) ^ 2) rr / (2 * rr ^ 5) = M1 / rr ^ 4 - A1 / rr ^ 5 + c1 * (rr + 2 * b1) / (rr ^ 2 * (rr + b1) ^ 3) := by
  have hder : HasDerivAt (fun rr ↦ M1 * rr ^ 2 - 2 * A1 * rr + c1 * rr ^ 4 / (rr + b1) ^ 2) _ rr :=
    ((((hasDerivAt_id' _).fun_pow 2).const_mul M1).fun_sub ((hasDerivAt_id' _).const_mul (2 * A1))).fun_add ((((hasDerivAt_id' _).fun_pow 4).const_mul c1).fun_div (((hasDerivAt_id' _).add_const b1).fun_pow 2) (by positivity))
  rw [hder.deriv]
  field_simp
  ring

end PressureAndBulkModulusOfA
